import Mathlib

/-!
# Cauchy coefficients of a Sellmeier oxide film and their response to the resonance

A transparent oxide film has a refractive index n obeying the one-term Sellmeier law n² = 1 + s/(1−x). Here s > 0 is the resonance strength, l0 the resonance wavelength, and x = l0²/λ² at vacuum wavelength λ > l0; nx is n at x. The Cauchy expansion n = Asym + Bsym/λ² + Csym/λ⁴ + … has coefficients Asym = √(1+s), Bsym = s·l0²/(2·Asym) and Csym = s·l0⁴/(2·Asym) − s²·l0⁴/(8·Asym³). The sensitivities sAs and sBs are ∂ln(Asym)/∂ln(s) and ∂ln(Bsym)/∂ln(s) at fixed l0.

Two first-order index responses are taken as given: ∂n/∂ln(s) = (nx²−1)/(2·nx) at fixed l0, and ∂n/∂ln(l0) = s·x/(nx·(1−x)²) at fixed s. At fixed oscillator density, s is proportional to l0², so the response to l0 is twice the first plus the second.
-/

open Real

namespace CauchyCoefficientsOfASellmeierOxide

/-- The derivative of ln n with respect to x at x = 0 is (1 − 1/Asym²)/2. -/
theorem log_index_slope_at_long_wavelength (s Asym : ℝ) (hs : 0 < s) (eAsym : Asym = √(1 + s)) :
    deriv (fun x ↦ log (√(1 + s / (1 - x)))) 0 = (1 - 1 / Asym ^ 2) / 2 := by
  subst eAsym
  have hder : HasDerivAt (fun x ↦ log (√(1 + s / (1 - x)))) _ 0 :=
    ((((hasDerivAt_const _ s).fun_div ((hasDerivAt_id' _).const_sub 1) (by positivity)).const_add 1).sqrt (by positivity)).log (by positivity)
  rw [hder.deriv]
  grind

/-- Twice the index response to the strength plus the response to the resonance wavelength at fixed strength equals s/(nx·(1 − x)²). This sum is the response to the resonance wavelength at fixed oscillator density. -/
theorem index_response_at_fixed_oscillator_density (s x nx : ℝ) (hs : 0 < s) (hx : 0 < x) (hne : 1 - x ≠ 0) (hne1 : 2 * nx ≠ 0)
    (hne2 : nx * (1 - x) ^ 2 ≠ 0) (enx : nx = √(1 + s / (1 - x))) :
    2 * (nx ^ 2 - 1) / (2 * nx) + s * x / (nx * (1 - x) ^ 2) = s / (nx * (1 - x) ^ 2) := by
  subst enx
  grind

/-- The index response to the resonance wavelength at fixed oscillator density, s/(nx·(1 − x)²), equals 2/(1 − x) times the index response to the strength. -/
theorem fixed_density_response_from_strength_response (s x nx : ℝ) (hs : 0 < s) (hx : 0 < x) (hne : 1 - x ≠ 0) (hne1 : 2 * nx ≠ 0)
    (hne2 : nx * (1 - x) ^ 2 ≠ 0) (enx : nx = √(1 + s / (1 - x))) :
    2 * ((nx ^ 2 - 1) / (2 * nx)) / (1 - x) = s / (nx * (1 - x) ^ 2) := by
  subst enx
  grind

/-- For the one-term Sellmeier law, the first two Cauchy coefficients give the squared resonance wavelength as l0² = 2·Asym·Bsym/(Asym² − 1). -/
theorem resonance_wavelength_from_cauchy_coefficients (s l0 Asym Bsym : ℝ) (hs : 0 < s) (hl0 : 0 < l0) (hne : Asym ^ 2 - 1 ≠ 0)
    (eAsym : Asym = √(1 + s)) (eBsym : Bsym = s * l0 ^ 2 / (2 * Asym)) :
    2 * Asym * Bsym / (Asym ^ 2 - 1) = l0 ^ 2 := by
  subst eBsym eAsym
  field_simp
  rw [Real.sq_sqrt (by positivity)]
  ring

end CauchyCoefficientsOfASellmeierOxide
